import Mathlib

/-!
# Two-state equilibrium A ⇌ B: fluctuation, response to a bias, and detailed balance

A classical molecule in a liquid at temperature T interconverts between two forms, A ⇌ B. The indicator h_A equals 1 in A and 0 in B. Its canonical average under the Hamiltonian H is p, the equilibrium fraction of A, and 1 − p is the fraction of B. Changing H to H − ε·h_A multiplies the Boltzmann weight of A by exp y, where y = ε/(k_B·T) is the dimensionless bias. The biased equilibrium fraction of A is then p·exp y/(p·exp y + 1 − p).

After molecular transients have died away, the probabilities of the two forms are assumed to obey the rate law dp_A/dt = −ka·p_A + kb·p_B. Here ka and kb are the positive rate constants of A → B and B → A. The symbols ya and yb denote the values kb/(ka + kb) of p_A and ka/(ka + kb) of p_B.
-/

open Real

namespace TwoStateEquilibriumABFluctuation

/-- The indicator of A, which is 1 with probability p and 0 with probability 1 − p, has variance p(1 − p) about its mean p. -/
theorem indicator_variance_eq_product_of_fractions (p : ℝ) (hp : 0 < p) :
    p * (1 - p) ^ 2 + (1 - p) * (0 - p) ^ 2 = p * (1 - p) := by
  ring

/-- Under a bias y > 0 favouring A, the biased fraction of A exceeds the unbiased fraction p by exactly μ·p(1 − p)/(1 + μ·p), where μ = exp y − 1. -/
theorem shift_of_fraction_under_bias (y p : ℝ) (hy : 0 < y) (hp : 0 < p) (hne : p * exp y + 1 - p ≠ 0)
    (hne1 : 1 + (exp y - 1) * p ≠ 0) :
    p * exp y / (p * exp y + 1 - p) - p = (exp y - 1) * p * (1 - p) / (1 + (exp y - 1) * p) := by
  grind

/-- The derivative of the biased fraction of A with respect to the dimensionless bias y, taken at y = 0, is p(1 − p), the variance of the indicator. -/
theorem bias_derivative_of_fraction_at_zero_eq_variance (p : ℝ) (hp : 0 < p) (hne : p * exp 0 + 1 - p ≠ 0) :
    deriv (fun y ↦ p * exp y / (p * exp y + 1 - p)) 0 = p * (1 - p) := by
  have hder : HasDerivAt (fun y ↦ p * exp y / (p * exp y + 1 - p)) _ 0 :=
    ((hasDerivAt_id' _).exp.const_mul p).fun_div ((((hasDerivAt_id' _).exp.const_mul p).add_const 1).sub_const p) (by positivity)
  rw [hder.deriv]
  simp
  ring

/-- At the fractions ya = kb/(ka + kb) and yb = ka/(ka + kb), adding the net rate −ka·ya + kb·yb to ya leaves ya unchanged. That is, the net rate is zero and the forward and backward flows balance. -/
theorem net_rate_vanishes_at_balanced_fractions (ka kb ya yb : ℝ) (hka : 0 < ka) (hkb : 0 < kb) (eya : ya = kb / (ka + kb))
    (eyb : yb = ka / (ka + kb)) :
    (-ka) * ya + kb * yb + ya = ya := by
  subst eyb eya
  ring

end TwoStateEquilibriumABFluctuation
